import Mathlib

/-!
# Read stability of a four-transistor SRAM cell with resistor loads

During a read, drivers D1 and D2 pull the nodes x and y of an SRAM cell towards ground. Access transistors connect the nodes to bitlines at the supply voltage vdd, which also drives the wordline. All transistors follow the square law with threshold vt, and load currents are neglected. D1 is saturated, D2 is in the triode region.

s is the square root of the cell ratio (driver over access current factor), U = vdd − vt, and q = √(1 + s² + 2s³). y is the voltage of D2's node, and uy is D2's overdrive (gate voltage minus vt) at that voltage. The noise voltage vny puts D1's gate at y + vny and D2's at x − vny; Fy is (1 + s)·vny. snms is the noise voltage at y = U/q, the candidate for the static noise margin.
-/

open Real

namespace ReadStabilityOfAFourTransistor

/-- With the overdrive uy, the triode current expression of the driver equals the saturation current expression of the access transistor at node voltage y. -/
theorem triode_overdrive_satisfies_current_balance (s U y uy : ℝ) (hs : 0 < s) (hU : 0 < U) (hy : 0 < y)
    (euy : uy = (U ^ 2 / (s ^ 2 * y) - 2 * U / s ^ 2 + y * (1 + s ^ 2) / s ^ 2) / 2) :
    s ^ 2 * (2 * uy * y - y ^ 2) = (U - y) ^ 2 := by
  subst euy
  field_simp
  ring

/-- At the node voltage U/(1 + s), the triode formula gives a driver overdrive equal to the node voltage itself. -/
theorem triode_overdrive_at_saturation_boundary (s U : ℝ) (hs : 0 < s) (hU : 0 < U) :
    (U ^ 2 / (s ^ 2 * (U / (1 + s))) - 2 * U / s ^ 2 + U / (1 + s) * (1 + s ^ 2) / s ^ 2) / 2 = U / (1 + s) := by
  field_simp
  ring

/-- With the noise voltage vny = Fy/(1 + s), the overdrive that D2 receives from the node driven by the saturated D1 equals the triode overdrive uy. -/
theorem noise_voltage_satisfies_cell_equations (s U vt y uy Fy vny : ℝ) (hs : 0 < s) (hU : 0 < U) (hvt : 0 < vt) (hy : 0 < y)
    (euy : uy = (U ^ 2 / (s ^ 2 * y) - 2 * U / s ^ 2 + y * (1 + s ^ 2) / s ^ 2) / 2)
    (eFy : Fy = U + (s - 1) * vt - s * y - uy) (evny : vny = Fy / (1 + s)) :
    U - s * (y + vny - vt) - vny - vt = uy := by
  subst evny eFy euy
  field_simp
  ring

/-- The sum s·y + uy, which is subtracted in Fy, equals a term proportional to y plus a term proportional to 1/y minus the constant U/s². -/
theorem node_voltage_dependence_of_noise_function (s U y q uy : ℝ) (hs : 0 < s) (hU : 0 < U) (hy : 0 < y)
    (eq : q = √(1 + s ^ 2 + 2 * s ^ 3))
    (euy : uy = (U ^ 2 / (s ^ 2 * y) - 2 * U / s ^ 2 + y * (1 + s ^ 2) / s ^ 2) / 2) :
    s * y + uy = q ^ 2 * y / (2 * s ^ 2) + U ^ 2 / (2 * s ^ 2 * y) - U / s ^ 2 := by
  subst euy eq
  field_simp
  rw [Real.sq_sqrt (by positivity)]
  ring

/-- The formula for the candidate noise margin gives zero when the cell ratio is 1. -/
theorem margin_formula_zero_at_unit_cell_ratio (U vt : ℝ) (hU : 0 < U) (hvt : 0 < vt) :
    ((1 - 1) * vt + U / 1 ^ 2 * (1 + 1 ^ 2 - √(1 + 1 ^ 2 + 2 * 1 ^ 3))) / (1 + 1) = 0 := by
  ring

/-- The difference between q² and (1 + s)² is 2s times the cell ratio minus one. -/
theorem q_sq_sub_one_add_s_sq (s q : ℝ) (hs : 0 < s) (eq : q = √(1 + s ^ 2 + 2 * s ^ 3)) :
    q ^ 2 - (1 + s) ^ 2 = 2 * s * (s ^ 2 - 1) := by
  subst eq
  rw [Real.sq_sqrt (by positivity)]
  ring

/-- At y = U/q and noise voltage snms, the overdrive of D1 times 1 + s equals U times a factor that depends only on the cell ratio, minus twice the threshold voltage. -/
theorem scaled_driver_overdrive_at_candidate_margin (s U vt q snms : ℝ) (hs : 0 < s) (hU : 0 < U) (hvt : 0 < vt)
    (eq : q = √(1 + s ^ 2 + 2 * s ^ 3))
    (esnms : snms = ((s - 1) * vt + U / s ^ 2 * (1 + s ^ 2 - q)) / (1 + s)) :
    (1 + s) * (U / q + snms - vt) = U * ((1 + s) / q + (1 + s ^ 2 - q) / s ^ 2) - 2 * vt := by
  subst esnms eq
  field_simp
  ring

/-- The difference between (1 + s³)² and q² is the cube of the cell ratio minus the cell ratio. -/
theorem one_add_s_cubed_sq_sub_q_sq (s q : ℝ) (hs : 0 < s) (eq : q = √(1 + s ^ 2 + 2 * s ^ 3)) :
    (1 + s ^ 3) ^ 2 - q ^ 2 = s ^ 6 - s ^ 2 := by
  subst eq
  rw [Real.sq_sqrt (by positivity)]
  ring

/-- The derivative of the candidate noise margin with respect to the supply voltage, at fixed threshold voltage, is (1 + s² − q)/(s²(1 + s)). -/
theorem deriv_margin_formula_wrt_supply_voltage (s vt vdd q : ℝ) (hs : 0 < s) (hvt : 0 < vt) (hvdd : 0 < vdd)
    (eq : q = √(1 + s ^ 2 + 2 * s ^ 3)) :
    deriv (fun vdd ↦ ((s - 1) * vt + (vdd - vt) / s ^ 2 * (1 + s ^ 2 - √(1 + s ^ 2 + 2 * s ^ 3))) / (1 + s)) vdd = (1 + s ^ 2 - q) / (s ^ 2 * (1 + s)) := by
  subst eq
  have hder : HasDerivAt (fun vdd ↦ ((s - 1) * vt + (vdd - vt) / s ^ 2 * (1 + s ^ 2 - √(1 + s ^ 2 + 2 * s ^ 3))) / (1 + s)) _ vdd :=
    (((((hasDerivAt_id' _).sub_const vt).div_const (s ^ 2)).mul_const (1 + s ^ 2 - √(1 + s ^ 2 + 2 * s ^ 3))).const_add ((s - 1) * vt)).div_const (1 + s)
  rw [hder.deriv]
  field_simp

/-- The derivative of the candidate noise margin with respect to the common threshold voltage, at fixed supply voltage, is (s − 1 − (1 + s² − q)/s²)/(1 + s). -/
theorem deriv_margin_formula_wrt_threshold_voltage (s vt vdd q : ℝ) (hs : 0 < s) (hvt : 0 < vt) (hvdd : 0 < vdd)
    (eq : q = √(1 + s ^ 2 + 2 * s ^ 3)) :
    deriv (fun vt ↦ ((s - 1) * vt + (vdd - vt) / s ^ 2 * (1 + s ^ 2 - √(1 + s ^ 2 + 2 * s ^ 3))) / (1 + s)) vt = (s - 1 - (1 + s ^ 2 - q) / s ^ 2) / (1 + s) := by
  subst eq
  have hder : HasDerivAt (fun vt ↦ ((s - 1) * vt + (vdd - vt) / s ^ 2 * (1 + s ^ 2 - √(1 + s ^ 2 + 2 * s ^ 3))) / (1 + s)) _ vt :=
    (((hasDerivAt_id' _).const_mul (s - 1)).fun_add ((((hasDerivAt_id' _).const_sub vdd).div_const (s ^ 2)).mul_const (1 + s ^ 2 - √(1 + s ^ 2 + 2 * s ^ 3)))).div_const (1 + s)
  rw [hder.deriv]
  ring

end ReadStabilityOfAFourTransistor
